import Mathlib

/-!
# Frequency slopes of the switched loads in a loaded-line phase shifter

A quarter-wave loaded-line phase shifter has at each end a shunt susceptance switched between +B and −B at the design frequency f₀. Each load is an inductor L in series with a field-effect transistor (FET), modelled as a short circuit when on and a capacitance Coff when off. The branch is lossless, with L = 1/(ω₀B) and Coff = B/(2ω₀), where ω₀ = 2πf₀. Positive susceptance is capacitive.

In the theorems, x = f/f₀ is the normalised frequency, and bb = BZ₀ > 0 is the magnitude of the load susceptance at f₀, normalised with the port reference impedance Z₀. The normalised branch susceptance, taken as given, is bb·x/(2 − x²) with the FET off and −bb/x with the FET on. Derivatives are taken with respect to x at x = 1.
-/

open Real

namespace FrequencySlopesOfTheSwitchedLoads

/-- With the FET off, the normalised load susceptance bb·x/(2 − x²) has derivative 3·bb with respect to x at the design frequency, x = 1. -/
theorem off_state_susceptance_slope (bb : ℝ) (hbb : 0 < bb) (hne : 2 - 1 ^ 2 ≠ 0) :
    deriv (fun x ↦ bb * x / (2 - x ^ 2)) 1 = 3 * bb := by
  have hder : HasDerivAt (fun x ↦ bb * x / (2 - x ^ 2)) _ 1 :=
    ((hasDerivAt_id' _).const_mul bb).fun_div (((hasDerivAt_id' _).fun_pow 2).const_sub 2) (by positivity)
  rw [hder.deriv]
  ring

/-- With the FET on, the normalised load susceptance −bb/x has derivative bb with respect to x at the design frequency, x = 1. -/
theorem on_state_susceptance_slope (bb : ℝ) (hbb : 0 < bb) :
    deriv (fun x ↦ (-bb) / x) 1 = bb := by
  have hder : HasDerivAt (fun x ↦ (-bb) / x) _ 1 :=
    (hasDerivAt_const _ (-bb)).fun_div (hasDerivAt_id' _) (by positivity)
  rw [hder.deriv]
  ring

end FrequencySlopesOfTheSwitchedLoads
